import Mathlib

/-!
# Word-line coupling loss in a two-transistor gain cell

In a two-transistor gain cell, the write word line continues to fall after the n-type write transistor has turned off, and it pulls the floating storage node down with it. The capacitances are taken as constant, the other electrodes stay at a fixed potential, and no charge leaks from the node. Here a is the overlap capacitance between word line and node, b is all other capacitance of the node, and s is the part of the word-line fall that comes after turn-off. At turn-off the node is at voltage v and the word line at voltage w; g is the common potential of the other electrodes. The capacitance ratio is r = a/b. The relative loss, which is the drop of the node voltage divided by s, is r/(1 + r), with leading term r for small r.
-/

open Real

namespace WordLineCouplingLossInA

/-- If the node voltage drops by s·a/(a + b) while the word line falls by s, the charge on the storage node is the same as before the fall. -/
theorem node_charge_unchanged_by_coupling_drop (a b s v w g : ℝ) (ha : 0 < a) (hb : 0 < b) (hs : 0 < s) (hv : 0 < v) (hw : 0 < w)
    (hg : 0 < g) :
    a * (v - s * a / (a + b) - (w - s)) + b * (v - s * a / (a + b) - g) = a * (v - w) + b * (v - g) := by
  field_simp
  ring

/-- The leading small-r term r, divided by the full relative loss r/(1 + r), equals 1 + r. -/
theorem leading_term_div_relative_loss (r : ℝ) (hr : 0 < r) :
    r / (r / (1 + r)) = 1 + r := by
  field_simp

end WordLineCouplingLossInA
